import Mathlib

/-!
# Tip-induced band bending: voltage and occupation derivatives

A planar metal tip faces an n-type semiconductor across a vacuum gap of width d. The semiconductor is depleted of mobile carriers to a depth w and carries the uniform donor charge density p there; beyond this depth it is neutral and field-free. Its surface and the gap carry no charge. The permittivities are es for the semiconductor (absolute) and e0 for vacuum. The total voltage across depleted layer and gap is p·w²/(2·es) + p·w·d/e0.

For the electron occupation, the electrons are in equilibrium with the bulk Fermi level, and the states shift rigidly with the band edge. Here t = exp((ε + ξ)/(k_B·T)), with ε the energy above the local conduction-band edge and ξ the bulk conduction-band edge minus the Fermi level. A = exp(q·ψ/(k_B·T)), with ψ the upward band bending in volts and q the elementary charge. Bending multiplies the occupation of a state by (1 + t)/(1 + A·t).
-/

open Real

namespace TipInducedBandBendingVoltageAnd

/-- The derivative of the total voltage with respect to the depletion width, divided by the donor charge density, is w/es + d/e0. These terms are the reciprocals of the capacitances per area of the depleted layer and the gap. -/
theorem deriv_voltage_div_charge_density_eq_sum_inverse_capacitances (w p es e0 d : ℝ) (hw : 0 < w) (hp : 0 < p) (hes : 0 < es) (he0 : 0 < e0) (hd : 0 < d) :
    deriv (fun w ↦ p * w ^ 2 / (2 * es) + p * w * d / e0) w / p = w / es + d / e0 := by
  have hder : HasDerivAt (fun w ↦ p * w ^ 2 / (2 * es) + p * w * d / e0) _ w :=
    ((((hasDerivAt_id' _).fun_pow 2).const_mul p).div_const (2 * es)).fun_add ((((hasDerivAt_id' _).const_mul p).mul_const d).div_const e0)
  rw [hder.deriv]
  field_simp
  ring

/-- The factor (1 + t)/(1 + A·t) by which band bending changes the occupation of a state has the derivative (1 − A)/(1 + A·t)² with respect to t at fixed A. -/
theorem deriv_occupation_factor (t A : ℝ) (ht : 0 < t) (hA : 0 < A) :
    deriv (fun t ↦ (1 + t) / (1 + A * t)) t = (1 - A) / (1 + A * t) ^ 2 := by
  have hder : HasDerivAt (fun t ↦ (1 + t) / (1 + A * t)) _ t :=
    ((hasDerivAt_id' _).const_add 1).fun_div (((hasDerivAt_id' _).const_mul A).const_add 1) (by positivity)
  rw [hder.deriv]
  ring

end TipInducedBandBendingVoltageAnd
